import Mathlib

/-!
# Two algebraic identities for the superconducting transition temperature with a two-step trial gap

An isotropic phonon-mediated superconductor is described by the linearized Eliashberg equations (ħ = k_B = 1). The real part of the trial gap has one step at the highest phonon energy ω₀, and the gap equation is imposed only at low and high energy. The temperature T is far below the phonon energies, which are far below the electronic cutoff.

In the first theorem, x is a real energy, w a phonon energy ω, and tx and tw are positive numbers standing for tanh(x/2T) and tanh(ω/2T).

In the second, sl is the electron-phonon coupling λ, sm the Coulomb pseudopotential μ* at ω₀, sa is a = ⟨ln(1 + ω₀/ω)⟩ and sb is b = ⟨ln(1 + ω/ω₀)⟩. Averages have normalized weight 2α²F(ω)/(λω), with α²F the electron-phonon spectral function. The expressions for the phonon kernel and for L = ln(Cω₀/T_c), with transition temperature T_c and C ≈ 1.134, are taken as given.
-/

open Real

namespace TwoAlgebraicIdentitiesForTheSuperconducting

/-- For positive x, ω, tx and tw with ω² ≠ x², the kernel ω²/(ω² − x²)·(tx/x − tw/ω), which weights the real part of the gap in the low-energy phonon term, equals tx·(1/x − 1/(ω + x)) + ω(tx − tw)/(ω² − x²). -/
theorem phonon_kernel_splits_into_two_terms (x w tx tw : ℝ) (hx : 0 < x) (hw : 0 < w) (htx : 0 < tx) (htw : 0 < tw)
    (hne : w ^ 2 - x ^ 2 ≠ 0) :
    w ^ 2 / (w ^ 2 - x ^ 2) * (tx / x - tw / w) = tx * (1 / x - 1 / (w + x)) + w * (tx - tw) / (w ^ 2 - x ^ 2) := by
  field_simp
  ring

/-- For positive λ, μ*, a and b with d = λ − μ*(1 + bλ) ≠ 0, the transition-temperature exponent L = (1 + λ + aλ)/d equals a plus the McMillan-type term B(1 + λ)/d, where B = 1 + aμ*(1 + bλ)/(1 + λ). -/
theorem tc_exponent_eq_constant_plus_mcmillan_form (sl sm sa sb : ℝ) (hsl : 0 < sl) (hsm : 0 < sm) (hsa : 0 < sa) (hsb : 0 < sb)
    (hne : sl - sm * (1 + sb * sl) ≠ 0) :
    (1 + sl + sa * sl) / (sl - sm * (1 + sb * sl)) = sa + (1 + sa * sm * (1 + sb * sl) / (1 + sl)) * (1 + sl) / (sl - sm * (1 + sb * sl)) := by
  grind

end TwoAlgebraicIdentitiesForTheSuperconducting
